import Mathlib

/-!
# Optimal counting times for the alpha emissivity of a copper plating film

An alpha counter runs once with a copper plating film on its tray and once without it, to find the net count rate of the film. The counts of the two runs are independent and Poisson distributed, with constant mean rates and the same background in both runs. G is the mean gross count rate with the film, B the mean background count rate, ts the live time of the sample run and tb that of the background run. The estimated net rate has the variance G/ts + B/tb, and d is its desired standard error. The shortest total live time that reaches d is (√G + √B)²/d², with the optimal times ts = √G(√G + √B)/d² and tb = √B(√G + √B)/d². r is the desired standard error as a fraction of the mean net rate G − B.
-/

open Real

namespace OptimalCountingTimesForTheAlpha

/-- With the optimal times for the sample run and the background run, the variance of the net rate equals d². -/
theorem net_rate_variance_at_optimal_times (G B d : ℝ) (hG : 0 < G) (hB : 0 < B) (hd : 0 < d) :
    G / (√G * (√G + √B) / d ^ 2) + B / (√B * (√G + √B) / d ^ 2) = d ^ 2 := by
  grind

/-- The derivative of the variance of the net rate with respect to the sample time ts, at fixed tb, equals −d⁴/(√G + √B)² at the optimal sample time. -/
theorem deriv_variance_at_optimal_sample_time (G B d tb : ℝ) (hG : 0 < G) (hB : 0 < B) (hd : 0 < d) (htb : 0 < tb) :
    deriv (fun ts ↦ G / ts + B / tb) (√G * (√G + √B) / d ^ 2) = (-d ^ 4) / (√G + √B) ^ 2 := by
  have hder : HasDerivAt (fun ts ↦ G / ts + B / tb) _ (√G * (√G + √B) / d ^ 2) :=
    ((hasDerivAt_const _ G).fun_div (hasDerivAt_id' _) (by positivity)).add_const (B / tb)
  rw [hder.deriv]
  field_simp
  rw [Real.sq_sqrt (by positivity)]
  ring

/-- The derivative of the variance of the net rate with respect to the background time tb, at fixed ts, equals −d⁴/(√G + √B)² at the optimal background time. -/
theorem deriv_variance_at_optimal_background_time (G B d ts : ℝ) (hG : 0 < G) (hB : 0 < B) (hd : 0 < d) (hts : 0 < ts) :
    deriv (fun tb ↦ G / ts + B / tb) (√B * (√G + √B) / d ^ 2) = (-d ^ 4) / (√G + √B) ^ 2 := by
  have hder : HasDerivAt (fun tb ↦ G / ts + B / tb) _ (√B * (√G + √B) / d ^ 2) :=
    ((hasDerivAt_const _ B).fun_div (hasDerivAt_id' _) (by positivity)).const_add (G / ts)
  rw [hder.deriv]
  field_simp
  rw [Real.sq_sqrt (by positivity)]
  ring

/-- For the standard error d = r(G − B), with G different from B, the total time (√G + √B)²/d² equals 1/(r²(√G − √B)²). -/
theorem minimum_time_for_relative_error (G B r : ℝ) (hG : 0 < G) (hB : 0 < B) (hr : 0 < r) (hne : (r * (G - B)) ^ 2 ≠ 0)
    (hne1 : r ^ 2 * (√G - √B) ^ 2 ≠ 0) :
    (√G + √B) ^ 2 / (r * (G - B)) ^ 2 = 1 / (r ^ 2 * (√G - √B) ^ 2) := by
  grind

/-- The total time 2(G + B)/d² of two equal runs exceeds the shortest total time for the same standard error by the fraction ((√G − √B)/(√G + √B))². -/
theorem fractional_excess_time_of_equal_runs (G B : ℝ) (hG : 0 < G) (hB : 0 < B) :
    2 * (G + B) / (√G + √B) ^ 2 - 1 = ((√G - √B) / (√G + √B)) ^ 2 := by
  grind

end OptimalCountingTimesForTheAlpha
